import Mathlib

/-!
# Lithium drift in silicon: layer growth, calibration of the drift time, and the Einstein relation

Lithium ions of constant mobility m drift into p-type silicon under a constant reverse bias v, which lies across a compensated layer with uniform field. The layer has initial width w0 and width W = √(w0² + 2·m·v·tt) after drift time tt.

The line W²/tt = bb + aa/tt has slope aa = w0² and intercept bb = 2·m·v. With y the square of a target width, the drift time to that width is (y − aa)/bb. Widths are inferred from capacitances C as κ/C. Multiplying the calibration constant κ by g multiplies the fitted aa and bb by g².

For dilute, independent ions in thermal equilibrium in a uniform field Ef, the density at position xx is proportional to exp(Ef·xx/vT), where vT = k_B·T/e is the thermal voltage. All variables are positive.
-/

open Real

namespace LithiumDriftInSiliconLayerGrowth

/-- The width W = √(w0² + 2·m·v·tt) grows with drift time at the rate dW/dtt = m·v/W, the mobility times the field v/W in the layer. -/
theorem width_growth_rate_eq_mobility_mul_bias_div_width (w0 m v tt : ℝ) (hw0 : 0 < w0) (hm : 0 < m) (hv : 0 < v) (htt : 0 < tt) :
    deriv (fun tt ↦ √(w0 ^ 2 + 2 * m * v * tt)) tt = m * v / √(w0 ^ 2 + 2 * m * v * tt) := by
  have hder : HasDerivAt (fun tt ↦ √(w0 ^ 2 + 2 * m * v * tt)) _ tt :=
    (((hasDerivAt_id' _).const_mul (2 * m * v)).const_add (w0 ^ 2)).sqrt (by positivity)
  rw [hder.deriv]
  ring

/-- The predicted drift time (y − aa·g²)/(bb·g²) to a target width has derivative −2·y/bb with respect to the calibration factor g at g = 1. -/
theorem drift_time_sensitivity_to_calibration_factor (y aa bb : ℝ) (hy : 0 < y) (haa : 0 < aa) (hbb : 0 < bb) :
    deriv (fun g ↦ (y - aa * g ^ 2) / (bb * g ^ 2)) 1 = (-2) * y / bb := by
  have hder : HasDerivAt (fun g ↦ (y - aa * g ^ 2) / (bb * g ^ 2)) _ 1 :=
    ((((hasDerivAt_id' _).fun_pow 2).const_mul aa).const_sub y).fun_div (((hasDerivAt_id' _).fun_pow 2).const_mul bb) (by positivity)
  rw [hder.deriv]
  field_simp
  ring

/-- For the Boltzmann profile exp(Ef·xx/vT), the drift flux m·Ef times the density equals m·vT times the density gradient. Drift and diffusion thus cancel when the diffusion coefficient is m·vT. -/
theorem einstein_relation_balances_drift_and_diffusion (m Ef xx vT : ℝ) (hm : 0 < m) (hEf : 0 < Ef) (hxx : 0 < xx) (hvT : 0 < vT) :
    m * Ef * exp (Ef * xx / vT) = m * vT * deriv (fun xx ↦ exp (Ef * xx / vT)) xx := by
  have hder : HasDerivAt (fun xx ↦ exp (Ef * xx / vT)) _ xx :=
    (((hasDerivAt_id' _).const_mul Ef).div_const vT).exp
  rw [hder.deriv]
  field_simp

end LithiumDriftInSiliconLayerGrowth
